import Mathlib

/-!
# Nucleation barriers of twin and matrix discs on a crystal facet

A crystal facet grows from its undercooled melt by circular disc nuclei, one layer of height H thick, lying wholly on the facet. A disc either continues the matrix or starts a twin. The step energy per length of rim, b, is the same for both kinds. The free energy gained on freezing, per area of one layer, is d, and the twin plane costs the energy t per area.

The matrix barrier is π b²/d. The twin plane lies under the whole disc, so for d > t the twin barrier is π b²/(d − t). A mistaken account charges the twin energy to the riser at the rim instead. It replaces b by b + H t and gives the twin barrier π (b + H t)²/d, which is higher than the matrix barrier by π H t (2b + H t)/d.
-/

open Real

namespace NucleationBarriersOfTwinAndMatrix

/-- The twin barrier π b²/(d − t) minus the matrix barrier π b²/d equals π b² t/(d (d − t)). -/
theorem twin_barrier_sub_matrix_barrier (b t d : ℝ) (hb : 0 < b) (ht : 0 < t) (hd : 0 < d) (hne : d - t ≠ 0)
    (hne1 : d * (d - t) ≠ 0) :
    π * b ^ 2 / (d - t) - π * b ^ 2 / d = π * b ^ 2 * t / (d * (d - t)) := by
  field_simp
  ring

/-- The twin–matrix barrier difference of the mistaken account, divided by the correct one, equals H (2b + H t)(d − t)/b². -/
theorem mistaken_div_correct_barrier_difference (b t d H : ℝ) (hb : 0 < b) (ht : 0 < t) (hd : 0 < d) (hH : 0 < H)
    (hne : π * b ^ 2 * t / (d * (d - t)) ≠ 0) (hne1 : d * (d - t) ≠ 0) :
    π * H * t * (2 * b + H * t) / d / (π * b ^ 2 * t / (d * (d - t))) = H * (2 * b + H * t) * (d - t) / b ^ 2 := by
  field_simp

end NucleationBarriersOfTwinAndMatrix
